import Mathlib

/-!
# Slow relaxation mode in diffusive barrier crossing: orthogonality and normalisation

A reaction coordinate diffuses in a free-energy landscape with a reactant basin A and a product basin B, separated by a barrier. The barrier is thinly populated, so at leading order the equilibrium populations of the basins satisfy p_A + p_B = 1. The symbol r is their ratio, r = p_B/p_A > 0, so that p_A = 1/(1 + r) and p_B = r/(1 + r).

The slowest decaying relaxation mode is taken to be constant within each basin, with values ψ_A and ψ_B. It must be orthogonal to the constant equilibrium mode and normalised, both with the equilibrium populations as weights. The theorems check that the values ψ_A = −√r and ψ_B = 1/√r satisfy these two conditions when the barrier's contribution is neglected.
-/

open Real

namespace SlowRelaxationModeInDiffusiveBarrier

/-- The weighted basin values balance: p_A·√r = p_B/√r. This is the orthogonality condition p_A·ψ_A + p_B·ψ_B = 0 for ψ_A = −√r and ψ_B = 1/√r. -/
theorem slow_mode_basin_values_orthogonal_to_equilibrium_mode (r : ℝ) (hr : 0 < r) :
    1 / (1 + r) * √r = r / (1 + r) / √r := by
  grind

/-- The basin values ψ_A = −√r and ψ_B = 1/√r satisfy the normalisation condition p_A·ψ_A² + p_B·ψ_B² = 1. -/
theorem slow_mode_basin_values_normalised (r : ℝ) (hr : 0 < r) :
    1 / (1 + r) * (√r) ^ 2 + r / (1 + r) * (1 / √r) ^ 2 = 1 := by
  grind

end SlowRelaxationModeInDiffusiveBarrier
